import Mathlib

/-!
# Demagnetisation just below the Curie temperature: nonlinear relaxation, well depth and fluctuations

A grain holds N two-state spins coupled through a mean field with Curie temperature T_C. It is at constant temperature T just below T_C, in zero field. For small reduced magnetisation m, the microscopic three-temperature model reduces to dm/ds = ep·m − m³/3, where ep = 1 − T/T_C > 0 and s = Rt is time scaled by the spin-flip rate constant R. The positive equilibrium is m_e = √(3·ep), and u = m − m_e is the deviation from it, taken positive.

For large finite N, written k in the theorems, m is treated as a diffusion process with stationary distribution proportional to exp(−U), where U = k·(m⁴/12 − ep·m²/2). The second, third and fourth derivatives of U with respect to m at m_e are U₂ = 2k·ep, U₃ = 2k·√(3·ep) and U₄ = 2k. Laplace's method approximates the variance of |m| by 1/U₂ + U₃²/U₂⁴ − U₄/(2U₂³).
-/

open Real

namespace DemagnetisationJustBelowTheCurieTemperature

/-- At m = √(3·ep) + u with u > 0, the drift ep·m − m³/3 equals the linear relaxation term −2·ep·u times the amplitude factor 1 + 3u/(2√(3·ep)) + u²/(6·ep). -/
theorem drift_in_terms_of_deviation_from_equilibrium (ep u : ℝ) (hep : 0 < ep) (hu : 0 < u) :
    ep * (√(3 * ep) + u) - (√(3 * ep) + u) ^ 3 / 3 = (-2) * ep * u * (1 + 3 * u / (2 * √(3 * ep)) + u ^ 2 / (6 * ep)) := by
  grind

/-- At the equilibrium magnetisation m = √(3·ep), the potential per spin U/k = m⁴/12 − ep·m²/2 equals −3·ep²/4. -/
theorem potential_per_spin_at_equilibrium (ep : ℝ) (hep : 0 < ep) :
    (√(3 * ep)) ^ 4 / 12 - ep * (√(3 * ep)) ^ 2 / 2 = (-3) * ep ^ 2 / 4 := by
  field_simp
  rw [Real.sq_sqrt (by positivity)]
  ring

/-- With U₂ = 2k·ep, U₃ = 2k·√(3·ep) and U₄ = 2k, the Laplace expression 1/U₂ + U₃²/U₂⁴ − U₄/(2U₂³) for the variance of |m| equals 1/(2k·ep) times the finite-size factor 1 + 5/(4k·ep²). -/
theorem laplace_variance_expression_simplified (ep k : ℝ) (hep : 0 < ep) (hk : 0 < k) :
    1 / (2 * k * ep) + (2 * k * √(3 * ep)) ^ 2 / (2 * k * ep) ^ 4 - 2 * k / (2 * (2 * k * ep) ^ 3) = (1 + 5 / (4 * k * ep ^ 2)) / (2 * k * ep) := by
  field_simp
  rw [Real.sq_sqrt (by positivity)]
  ring

end DemagnetisationJustBelowTheCurieTemperature
